import Mathlib

/-!
# Energy of an electron in the conduction band of a blocking oxide

During erase of a charge-trap cell, electrons tunnel elastically from the gate into a blocking Al₂O₃ layer. The field is uniform, with magnitude F, and the image force is neglected. Here x is the distance from the gate, and E(x) is the electron's energy above the local conduction band edge. The falling band edge supplies energy g = qF per unit length, where q is the elementary charge. The electron is assumed to lose E/l per unit length, where l is the energy relaxation length. It enters the conduction band with E = 0 at x = a, where a = φ/(qF) is the tunnelling distance for barrier height φ. In the band, the model is thus dE/dx = g − E/l with E(a) = 0. The theorems check the profile E(x) = g·l·(1 − exp(−(x − a)/l)) against these two conditions.
-/

open Real

namespace EnergyOfAnElectronInThe

/-- For positive x, g, l and a, the profile E(x) = g·l·(1 − exp(−(x − a)/l)) satisfies dE/dx = g − E/l: its slope is the gain from the field minus the relaxation loss, both per unit length. -/
theorem energy_profile_satisfies_rate_equation (x g l a : ℝ) (hx : 0 < x) (hg : 0 < g) (hl : 0 < l) (ha : 0 < a) :
    deriv (fun x ↦ g * l * (1 - exp ((-(x - a)) / l))) x = g - g * l * (1 - exp ((-(x - a)) / l)) / l := by
  have hder : HasDerivAt (fun x ↦ g * l * (1 - exp ((-(x - a)) / l))) _ x :=
    ((((hasDerivAt_id' _).sub_const a).fun_neg.div_const l).exp.const_sub 1).const_mul (g * l)
  rw [hder.deriv]
  field_simp
  ring

/-- The profile E(x) is zero at x = a, where the electron enters the oxide conduction band. -/
theorem energy_profile_vanishes_at_band_entry (g l a : ℝ) (hg : 0 < g) (hl : 0 < l) (ha : 0 < a) :
    g * l * (1 - exp ((-(a - a)) / l)) = 0 := by
  norm_num

end EnergyOfAnElectronInThe
